import Mathlib

/-!
# Size focusing of growing semiconductor nanocrystals

Well-separated spherical nanocrystals in an oxide grow from dissolved semiconductor, whose concentration far away is constant. The radius is r, and a is the critical radius, at which a particle neither grows nor shrinks. The growth rate dr/dt is K/r · (1/a − 1/r) under diffusion control and fI = K · (1/a − 1/r) under interface control. K is Ω·D·c·ℓ in the first case and Ω·κ·c·ℓ in the second, with atomic volume Ω, diffusivity D, attachment coefficient κ, equilibrium concentration c at a flat interface and ℓ = 2γΩ/(k_B·T), where γ is the interface energy.

The size distribution is narrow, so the derivative of the growth rate with respect to r, taken at the mean radius, is the relative rate of change of the width (standard deviation of the radii). Two readings give mean radii r1, r2 and widths s1, s2. Qs is s2·r2²/(s1·r1²), and ac is the critical radius inferred from them under diffusion control.
-/

open Real

namespace SizeFocusingOfGrowingSemiconductorNanocrystals

/-- Under diffusion control, the derivative of the growth rate with respect to the radius is K/r² · (2/r − 1/a). -/
theorem deriv_growth_rate_diffusion_control (r a K : ℝ) (hr : 0 < r) (ha : 0 < a) (hK : 0 < K) :
    deriv (fun r ↦ K / r * (1 / a - 1 / r)) r = K / r ^ 2 * (2 / r - 1 / a) := by
  have hder : HasDerivAt (fun r ↦ K / r * (1 / a - 1 / r)) _ r :=
    ((hasDerivAt_const _ K).fun_div (hasDerivAt_id' _) (by positivity)).fun_mul (((hasDerivAt_const _ 1).fun_div (hasDerivAt_id' _) (by positivity)).const_sub (1 / a))
  rw [hder.deriv]
  ring

/-- Under interface control, the derivative of the growth rate with respect to the radius is K/r². -/
theorem deriv_growth_rate_interface_control (r a K : ℝ) (hr : 0 < r) (ha : 0 < a) (hK : 0 < K) :
    deriv (fun r ↦ K * (1 / a - 1 / r)) r = K / r ^ 2 := by
  have hder : HasDerivAt (fun r ↦ K * (1 / a - 1 / r)) _ r :=
    (((hasDerivAt_const _ 1).fun_div (hasDerivAt_id' _) (by positivity)).const_sub (1 / a)).const_mul K
  rw [hder.deriv]
  ring

/-- Under interface control, the derivative of the growth rate with respect to the radius, minus the growth rate divided by the radius, is K/r² · (2 − r/a). For a narrow distribution this difference is the relative rate of change of the ratio of width to mean radius. -/
theorem relative_width_rate_interface_control (r a K fI : ℝ) (hr : 0 < r) (ha : 0 < a) (hK : 0 < K) (efI : fI = K * (1 / a - 1 / r)) :
    deriv (fun r ↦ K * (1 / a - 1 / r)) r - fI / r = K / r ^ 2 * (2 - r / a) := by
  subst efI
  have hder : HasDerivAt (fun r ↦ K * (1 / a - 1 / r)) _ r :=
    (((hasDerivAt_const _ 1).fun_div (hasDerivAt_id' _) (by positivity)).const_sub (1 / a)).const_mul K
  rw [hder.deriv]
  field_simp
  ring

/-- The function (r − a)/r², to which the width is proportional under diffusion control, has zero derivative with respect to the mean radius r at twice the critical radius. -/
theorem width_function_stationary_at_twice_critical_radius (a : ℝ) (ha : 0 < a) :
    deriv (fun r ↦ (r - a) / r ^ 2) (2 * a) = 0 := by
  have hder : HasDerivAt (fun r ↦ (r - a) / r ^ 2) _ (2 * a) :=
    ((hasDerivAt_id' _).sub_const a).fun_div ((hasDerivAt_id' _).fun_pow 2) (by positivity)
  rw [hder.deriv]
  ring

/-- The critical radius computed from two readings as ac = (Qs·r1 − r2)/(Qs − 1) satisfies the width relation (r2 − ac)/(r1 − ac) = Qs, provided that Qs differs from 1 and r1 from ac. -/
theorem inferred_critical_radius_satisfies_width_relation (r1 r2 s1 s2 Qs ac : ℝ) (hr1 : 0 < r1) (hr2 : 0 < r2) (hs1 : 0 < s1) (hs2 : 0 < s2)
    (hne : Qs - 1 ≠ 0) (hne1 : r1 - ac ≠ 0) (eQs : Qs = s2 * r2 ^ 2 / (s1 * r1 ^ 2))
    (eac : ac = (Qs * r1 - r2) / (Qs - 1)) :
    (r2 - ac) / (r1 - ac) = Qs := by
  subst eac eQs
  grind

end SizeFocusingOfGrowingSemiconductorNanocrystals
